import Mathlib

/-!
# Bending energy and spreading speed of excess resist under a flexible plate

An excess volume Vs of liquid resist, of viscosity vis, lies on a thin prewetted layer between a rigid substrate and a plate of bending stiffness Bs. Thin-plate and lubrication theory are assumed. The bulge of radius Rr is given the least-energy shape H(1 − r²/Rr²)², where r is the radial coordinate and H = 3·Vs/(π·Rr²) is the central height above the layer. Its bending energy is E = 96·Bs·Vs²/(π·Rr⁶), and kapf = 24·Vs/(π·Rr⁴) is its radial curvature at the rim.

At spreading speed U = dRr/dt, the viscous dissipation rate is D = 8π²·vis·Rr⁴·U²·Jc/Vs. Here Jc is the dimensionless dissipation integral, a function of ep, the layer thickness divided by H. The balance D = −(dE/dRr)·U determines U. These expressions are taken as premises, and derivatives with respect to Rr are at fixed Vs and Bs.
-/

open Real

namespace BendingEnergyAndSpreadingSpeedOf

/-- At fixed volume and stiffness, the derivative of the bending energy 96·Bs·Vs²/(π·Rr⁶) with respect to the bulge radius Rr is −576·Bs·Vs²/(π·Rr⁷). -/
theorem bending_energy_deriv_radius (Rr Vs Bs : ℝ) (hRr : 0 < Rr) (hVs : 0 < Vs) (hBs : 0 < Bs) :
    deriv (fun Rr ↦ 96 * Bs * Vs ^ 2 / (π * Rr ^ 6)) Rr = (-576) * Bs * Vs ^ 2 / (π * Rr ^ 7) := by
  have hder : HasDerivAt (fun Rr ↦ 96 * Bs * Vs ^ 2 / (π * Rr ^ 6)) _ Rr :=
    (hasDerivAt_const _ (96 * Bs * Vs ^ 2)).fun_div (((hasDerivAt_id' _).fun_pow 6).const_mul π) (by positivity)
  rw [hder.deriv]
  field_simp
  ring

/-- The expression (−dE/dRr)·Vs/(8π²·vis·Rr⁴·Jc), which is the spreading speed given by balancing released bending energy against dissipation, equals 72·Bs·Vs³/(π³·vis·Jc·Rr¹¹). -/
theorem spreading_speed_from_energy_balance (Rr Vs Bs vis ep Jc : ℝ) (hRr : 0 < Rr) (hVs : 0 < Vs) (hBs : 0 < Bs) (hvis : 0 < vis)
    (hep : 0 < ep) (hne : 8 * π ^ 2 * vis * Rr ^ 4 * Jc ≠ 0)
    (hne1 : π ^ 3 * vis * Jc * Rr ^ 11 ≠ 0)
    (eJc : Jc = 3 / (16 * √ep) * arctan (1 / √ep) - log (1 + 1 / ep) / 4 + 1 / (16 * (1 + ep))) :
    (-deriv (fun Rr ↦ 96 * Bs * Vs ^ 2 / (π * Rr ^ 6)) Rr) * Vs / (8 * π ^ 2 * vis * Rr ^ 4 * Jc) = 72 * Bs * Vs ^ 3 / (π ^ 3 * vis * Jc * Rr ^ 11) := by
  subst eJc
  have hder : HasDerivAt (fun Rr ↦ 96 * Bs * Vs ^ 2 / (π * Rr ^ 6)) _ Rr :=
    (hasDerivAt_const _ (96 * Bs * Vs ^ 2)).fun_div (((hasDerivAt_id' _).fun_pow 6).const_mul π) (by positivity)
  rw [hder.deriv]
  field_simp
  ring

/-- The bending energy released per unit area swept by the rim, (−dE/dRr)/(2π·Rr), equals Bs·kapf²/2, half the bending stiffness times the square of the rim curvature. -/
theorem energy_release_per_swept_area_eq_half_stiffness_mul_rim_curvature_sq (Rr Vs Bs kapf : ℝ) (hRr : 0 < Rr) (hVs : 0 < Vs) (hBs : 0 < Bs)
    (ekapf : kapf = 24 * Vs / (π * Rr ^ 4)) :
    (-deriv (fun Rr ↦ 96 * Bs * Vs ^ 2 / (π * Rr ^ 6)) Rr) / (2 * π * Rr) = Bs * kapf ^ 2 / 2 := by
  subst ekapf
  have hder : HasDerivAt (fun Rr ↦ 96 * Bs * Vs ^ 2 / (π * Rr ^ 6)) _ Rr :=
    (hasDerivAt_const _ (96 * Bs * Vs ^ 2)).fun_div (((hasDerivAt_id' _).fun_pow 6).const_mul π) (by positivity)
  rw [hder.deriv]
  field_simp
  ring

end BendingEnergyAndSpreadingSpeedOf
